import Mathlib

/-!
# Spin diffusion in a spin Hall line and the first correction to its write power

A heavy-metal line (0<z<t, resistivity ρ) rests on an insulator and carries a magnet. Spin transport is diffusive; the upper interface conserves spin and has real spin-mixing conductance G per area. Here lam is the spin diffusion length, rr = ρ·lam, u = t/lam, g = 2·rr·G, and j0 is the spin Hall conductivity times the electric field.

The spin accumulation is μ(z) = 2·rr·j0·[sinh(z/lam)+aa·cosh(z/lam)], with aa = (1−cosh(u)−g·sinh(u))/(sinh(u)+g·cosh(u)). The spin current density at height z, in electrical units, is jsz = j0−(dμ/dz)/(2ρ).

The interface factor is the absorbed spin current density divided by j0. With q = exp(−u) and b = (1−g)/(1+g), K = (1−bq²)²/(1−q)⁴ is the Joule power at prescribed torque divided by the power obtained with the interface factor fixed at its thick-line value g/(1+g). The expressions for μ and K are taken as given.
-/

open Real

namespace SpinDiffusionInASpinHall

/-- The spin current density j0 − (dμ/dz)/(2ρ) belonging to the spin accumulation μ(z) equals j0·[1 − cosh(z/lam) − aa·sinh(z/lam)]. -/
theorem spin_current_profile (u g z lam rr j0 aa jsz : ℝ) (hu : 0 < u) (hg : 0 < g) (hz : 0 < z) (hlam : 0 < lam)
    (hrr : 0 < rr) (hj0 : 0 < j0)
    (eaa : aa = (1 - cosh u - g * sinh u) / (sinh u + g * cosh u))
    (ejsz : jsz = j0 - lam / (2 * rr) * deriv (fun z ↦ 2 * rr * j0 * (sinh (z / lam) + (1 - cosh u - g * sinh u) / (sinh u + g * cosh u) * cosh (z / lam))) z) :
    jsz = j0 * (1 - cosh (z / lam) - aa * sinh (z / lam)) := by
  subst ejsz eaa
  have hder : HasDerivAt (fun z ↦ 2 * rr * j0 * (sinh (z / lam) + (1 - cosh u - g * sinh u) / (sinh u + g * cosh u) * cosh (z / lam))) _ z :=
    (((hasDerivAt_id' _).div_const lam).sinh.fun_add (((hasDerivAt_id' _).div_const lam).cosh.const_mul ((1 - cosh u - g * sinh u) / (sinh u + g * cosh u)))).const_mul (2 * rr * j0)
  rw [hder.deriv]
  field_simp
  ring

/-- At the interface with the magnet, z = u·lam = t, the spin current density equals the spin-mixing conductance G = g/(2·rr) times the spin accumulation μ(t). -/
theorem spin_accumulation_satisfies_upper_boundary_condition (u g lam rr j0 : ℝ) (hu : 0 < u) (hg : 0 < g) (hlam : 0 < lam) (hrr : 0 < rr)
    (hj0 : 0 < j0) :
    j0 - lam / (2 * rr) * deriv (fun z ↦ 2 * rr * j0 * (sinh (z / lam) + (1 - cosh u - g * sinh u) / (sinh u + g * cosh u) * cosh (z / lam))) (u * lam) = g / (2 * rr) * (2 * rr * j0 * (sinh (u * lam / lam) + (1 - cosh u - g * sinh u) / (sinh u + g * cosh u) * cosh (u * lam / lam))) := by
  have hder : HasDerivAt (fun z ↦ 2 * rr * j0 * (sinh (z / lam) + (1 - cosh u - g * sinh u) / (sinh u + g * cosh u) * cosh (z / lam))) _ (u * lam) :=
    (((hasDerivAt_id' _).div_const lam).sinh.fun_add (((hasDerivAt_id' _).div_const lam).cosh.const_mul ((1 - cosh u - g * sinh u) / (sinh u + g * cosh u)))).const_mul (2 * rr * j0)
  rw [hder.deriv]
  field_simp
  ring

/-- For b > 0, the power ratio K equals 1 at q = 0, the value of q in the thick-line limit. -/
theorem power_ratio_eq_one_at_q_zero (b : ℝ) (hb : 0 < b) (hne : (1 - 0) ^ 4 ≠ 0) :
    (1 - b * 0 ^ 2) ^ 2 / (1 - 0) ^ 4 = 1 := by
  ring

/-- For b > 0, the derivative of the power ratio K with respect to q at q = 0 is 4, independent of b. -/
theorem power_ratio_slope_eq_four_at_q_zero (b : ℝ) (hb : 0 < b) (hne : (1 - 0) ^ 4 ≠ 0) :
    deriv (fun q ↦ (1 - b * q ^ 2) ^ 2 / (1 - q) ^ 4) 0 = 4 := by
  have hder : HasDerivAt (fun q ↦ (1 - b * q ^ 2) ^ 2 / (1 - q) ^ 4) _ 0 :=
    (((((hasDerivAt_id' _).fun_pow 2).const_mul b).const_sub 1).fun_pow 2).fun_div (((hasDerivAt_id' _).const_sub 1).fun_pow 4) (by positivity)
  rw [hder.deriv]
  ring

end SpinDiffusionInASpinHall
